import Mathlib

/-!
# Chlorine coverage and silicon yield under a reactive ion beam

Ions (flux Gi) and neutral chlorine atoms (flux Gn, R = Gn/Gi) strike silicon with N0 sites per unit area, each holding at most one chlorine atom. A fraction th of the sites is filled. Neutrals stick only on vacant sites, with probability st. Each ion brings c chlorine atoms, each staying with probability 1 − th, and removes on average Y·th silicon atoms, each taking nu adsorbed chlorine atoms along. Nothing else changes the coverage or removes silicon; st, c, nu and Y don't depend on fluxes or coverage. For two-atom ions, kap is the probability that both atoms stay minus (1 − th)². At ion dose x (ions per unit area) the coverage is thD, starting from th1 and with steady value thS; supA = st·R + c. etaS is the steady yield (silicon atoms removed per ion) without neutrals.
-/

open Real

namespace ChlorineCoverageAndSiliconYieldUnder

/-- Twice the probability that both chlorine atoms of a two-atom ion stay, plus the probability that exactly one stays, equals 2(1 − th). The correlation kap cancels from this mean number. -/
theorem mean_chlorine_retained_independent_of_correlation (th kap : ℝ) (hth : 0 < th) (hkap : 0 < kap) :
    2 * ((1 - th) ^ 2 + kap) + 2 * (th * (1 - th) - kap) = 2 * (1 - th) := by
  ring

/-- At a constant flux ratio R, the coverage that relaxes exponentially with ion dose from th1 towards thS satisfies the chlorine balance: N0 times its derivative with respect to dose equals the chlorine gain minus the loss with silicon, both per ion. -/
theorem exponential_coverage_satisfies_dose_balance (st R c nu Y x N0 th1 supA thS thD : ℝ) (hst : 0 < st) (hR : 0 < R) (hc : 0 < c)
    (hnu : 0 < nu) (hY : 0 < Y) (hx : 0 < x) (hN0 : 0 < N0) (hth1 : 0 < th1)
    (esupA : supA = st * R + c) (ethS : thS = supA / (supA + nu * Y))
    (ethD : thD = thS + (th1 - thS) * exp ((-(supA + nu * Y)) * x / N0)) :
    N0 * deriv (fun x ↦ (st * R + c) / (st * R + c + nu * Y) + (th1 - (st * R + c) / (st * R + c + nu * Y)) * exp ((-(st * R + c + nu * Y)) * x / N0)) x = supA * (1 - thD) - nu * Y * thD := by
  subst ethD ethS esupA
  have hder : HasDerivAt (fun x ↦ (st * R + c) / (st * R + c + nu * Y) + (th1 - (st * R + c) / (st * R + c + nu * Y)) * exp ((-(st * R + c + nu * Y)) * x / N0)) _ x :=
    ((((hasDerivAt_id' _).const_mul (-(st * R + c + nu * Y))).div_const N0).exp.const_mul (th1 - (st * R + c) / (st * R + c + nu * Y))).const_add ((st * R + c) / (st * R + c + nu * Y))
  rw [hder.deriv]
  field_simp
  ring

/-- Without neutral chlorine, the logarithmic derivative of the steady yield with respect to the full-coverage yield Y, (Y/etaS)·d(etaS)/dY, equals c/(c + nu·Y), which is the steady coverage. -/
theorem relative_sensitivity_of_self_supplied_yield (c nu Y etaS : ℝ) (hc : 0 < c) (hnu : 0 < nu) (hY : 0 < Y)
    (eetaS : etaS = c * Y / (c + nu * Y)) :
    Y / etaS * deriv (fun Y ↦ c * Y / (c + nu * Y)) Y = c / (c + nu * Y) := by
  subst eetaS
  have hder : HasDerivAt (fun Y ↦ c * Y / (c + nu * Y)) _ Y :=
    ((hasDerivAt_id' _).const_mul c).fun_div (((hasDerivAt_id' _).const_mul nu).const_add c) (by positivity)
  rw [hder.deriv]
  field_simp
  ring

/-- At fixed neutral flux Gn, the derivative of the steady yield with respect to the ion flux Gi is −nu·Y²·st·Gn/[st·Gn + (c + nu·Y)·Gi]². -/
theorem deriv_steady_yield_wrt_ion_flux (st c nu Y Gi Gn : ℝ) (hst : 0 < st) (hc : 0 < c) (hnu : 0 < nu) (hY : 0 < Y)
    (hGi : 0 < Gi) (hGn : 0 < Gn) :
    deriv (fun Gi ↦ Y * (st * Gn / Gi + c) / (st * Gn / Gi + c + nu * Y)) Gi = (-nu) * Y ^ 2 * st * Gn / (st * Gn + (c + nu * Y) * Gi) ^ 2 := by
  have hder : HasDerivAt (fun Gi ↦ Y * (st * Gn / Gi + c) / (st * Gn / Gi + c + nu * Y)) _ Gi :=
    ((((hasDerivAt_const _ (st * Gn)).fun_div (hasDerivAt_id' _) (by positivity)).add_const c).const_mul Y).fun_div ((((hasDerivAt_const _ (st * Gn)).fun_div (hasDerivAt_id' _) (by positivity)).add_const c).add_const (nu * Y)) (by positivity)
  rw [hder.deriv]
  field_simp
  ring

end ChlorineCoverageAndSiliconYieldUnder
